import Mathlib

/-!
# Tetragonal distortion of the eight-neighbour shell of a bcc crystal under uniaxial stress

A linearly elastic bcc crystal, such as Fe, carries a stress s along [001] (positive for tension), with free side faces. In the first theorem, x and y are the elastic constants C₁₁ and C₁₂. Hooke's law gives the axial strain ε₃ = (x+y)s/((x−y)(x+2y)) and the transverse strain ε₁ = −ys/((x−y)(x+2y)). The cell becomes tetragonal, with axial ratio t = (1+ε₃)/(1+ε₁).

An atom's eight nearest neighbours lie along (±1, ±1, ±t). Their Steinhardt order parameter is Q₂ = |η|, with the distortion parameter η = (t²−1)/(t²+2) = ((1+ε₃)²−(1+ε₁)²)/(2(1+ε₁)²+(1+ε₃)²). The traceless part of the average of uuᵀ over the eight unit directions u is D = diag(−η/3, −η/3, 2η/3). These expressions are taken as given. In the second theorem, x stands for η, taken positive (t > 1).
-/

open Real

namespace TetragonalDistortionOfTheEightNeighbour

/-- For positive, unequal elastic constants C₁₁ and C₁₂, the derivative of the distortion parameter η with respect to the stress, at zero stress, is 2/(3(C₁₁ − C₁₂)). -/
theorem distortion_slope_at_zero_stress (x y : ℝ) (hx : 0 < x) (hy : 0 < y)
    (hne : 2 * (1 + (-y) * 0 / ((x - y) * (x + 2 * y))) ^ 2 + (1 + (x + y) * 0 / ((x - y) * (x + 2 * y))) ^ 2 ≠ 0)
    (hne1 : (x - y) * (x + 2 * y) ≠ 0) (hne2 : 3 * (x - y) ≠ 0) :
    deriv (fun s ↦ ((1 + (x + y) * s / ((x - y) * (x + 2 * y))) ^ 2 - (1 + (-y) * s / ((x - y) * (x + 2 * y))) ^ 2) / (2 * (1 + (-y) * s / ((x - y) * (x + 2 * y))) ^ 2 + (1 + (x + y) * s / ((x - y) * (x + 2 * y))) ^ 2)) 0 = 2 / (3 * (x - y)) := by
  have hder : HasDerivAt (fun s ↦ ((1 + (x + y) * s / ((x - y) * (x + 2 * y))) ^ 2 - (1 + (-y) * s / ((x - y) * (x + 2 * y))) ^ 2) / (2 * (1 + (-y) * s / ((x - y) * (x + 2 * y))) ^ 2 + (1 + (x + y) * s / ((x - y) * (x + 2 * y))) ^ 2)) _ 0 :=
    ((((((hasDerivAt_id' _).const_mul (x + y)).div_const ((x - y) * (x + 2 * y))).const_add 1).fun_pow 2).fun_sub (((((hasDerivAt_id' _).const_mul (-y)).div_const ((x - y) * (x + 2 * y))).const_add 1).fun_pow 2)).fun_div (((((((hasDerivAt_id' _).const_mul (-y)).div_const ((x - y) * (x + 2 * y))).const_add 1).fun_pow 2).const_mul 2).fun_add (((((hasDerivAt_id' _).const_mul (x + y)).div_const ((x - y) * (x + 2 * y))).const_add 1).fun_pow 2)) (by positivity)
  rw [hder.deriv]
  grind

/-- For η > 0, the cubes of the diagonal entries −η/3, −η/3 and 2η/3 of D add up to tr D³ = 2η³/9. -/
theorem cubic_invariant_of_tetragonal_shell (x : ℝ) (hx : 0 < x) :
    2 * ((-x) / 3) ^ 3 + (2 * x / 3) ^ 3 = 2 * x ^ 3 / 9 := by
  ring

end TetragonalDistortionOfTheEightNeighbour
